import Mathlib

/-!
# Adsorbate density at the edge of a lit strip on a mirror

Hydrocarbons adsorb with uniform flux f on a mirror lit over a long strip, diffuse with coefficient d, and desorb; light also cracks them into carbon. The loss rate per molecule is p in light (desorption plus cracking) and q in darkness (desorption). Coverage is low and steady, and the light ends sharply. The density n obeys d·n″ − k·n + f = 0 (k = p or q), with continuous value and slope. An isolated edge has density f/√(pq), between the plateaus f/p and f/q.

For strip width w, the lit excess over f/p is proportional to cosh(x/b), with x the distance from the strip's middle and b = √(d/p) the diffusion length. In the last theorem, b instead means tanh(w/(2√(d/p))), g = √(p/q), and (g+b)/(1+g·b) is the edge density divided by that of an isolated edge.
-/

open Real

namespace AdsorbateDensityAtTheEdgeOf

/-- The exponential density profiles on the lit and dark sides of an isolated edge, both written with edge density f/√(pq), take the same value at the edge (position 0). -/
theorem lit_and_dark_profiles_agree_at_edge (p q f d : ℝ) (hp : 0 < p) (hq : 0 < q) (hf : 0 < f) (hd : 0 < d) :
    f / p + (f / √(p * q) - f / p) * exp (0 * √(p / d)) = f / q - (f / q - f / √(p * q)) * exp ((-0) * √(q / d)) := by
  norm_num

/-- The slope of the profile cosh(x/b) with respect to x, divided by its value, equals tanh(x/b)/b, where b is the diffusion length in the light. -/
theorem cosh_profile_relative_slope (x b : ℝ) (hx : 0 < x) (hb : 0 < b) :
    deriv (fun x ↦ cosh (x / b)) x / cosh (x / b) = tanh (x / b) / b := by
  have hder : HasDerivAt (fun x ↦ cosh (x / b)) _ x :=
    ((hasDerivAt_id' _).div_const b).cosh
  rw [hder.deriv]
  rw [Real.tanh_eq_sinh_div_cosh]
  field_simp

/-- The edge density ratio (g + b)/(1 + g·b) of a strip of finite width, minus 1, equals (g − 1)(1 − b)/(1 + g·b). Here b is the hyperbolic tangent of the half-width divided by the diffusion length in the light. -/
theorem relative_edge_density_change_for_finite_width (g b : ℝ) (hg : 0 < g) (hb : 0 < b) :
    (g + b) / (1 + g * b) - 1 = (g - 1) * (1 - b) / (1 + g * b) := by
  field_simp
  ring

end AdsorbateDensityAtTheEdgeOf
